import Mathlib

/-!
# Level-shift error in projection-based embedding to second order

In projection-based embedding, a penalty with level shift mu pushes active orbitals a away from frozen orbitals b. F is the whole-system Kohn–Sham matrix, with orbital energies ε. Per spin, to second order in 1/mu, the penalised energy minus the whole-system energy is taken as lser = −sa/mu + ta/mu², where sa = ΣF_ba² and ta collects orbital-energy differences and the response of F. The penalty energy is mu·d(lser)/d(mu).

A three-orbital model (a, b, unoccupied r) has coupling v = F_ba and gaps De = ε_b−ε_a, Gr = ε_r−ε_a. A density-matrix change δ changes F by w·D·tr(Dδ), with stiffness w and nonzero elements D_ab=D_ba=p, D_ar=D_ra=q. Mixing b and r into a with amplitudes X and Y gives the quadratic energy term Q(X,Y) = De·X² + Gr·Y² + 2w(pX+qY)². The model's ta is Q(v,ystar), where ystar is the Y taken to minimise Q at X=v.
-/

open Real

namespace LevelShiftErrorInProjectionBased

/-- For positive mu, sa and ta, subtracting the penalty energy, mu times the derivative with respect to mu, from the penalised series −sa/mu + ta/mu² gives −2·sa/mu + 3·ta/mu². -/
theorem energy_series_with_penalty_removed (mu sa ta lser : ℝ) (hmu : 0 < mu) (hsa : 0 < sa) (hta : 0 < ta)
    (elser : lser = (-sa) / mu + ta / mu ^ 2) :
    lser - mu * deriv (fun mu ↦ (-sa) / mu + ta / mu ^ 2) mu = (-2) * sa / mu + 3 * ta / mu ^ 2 := by
  subst elser
  have hder : HasDerivAt (fun mu ↦ (-sa) / mu + ta / mu ^ 2) _ mu :=
    ((hasDerivAt_const _ (-sa)).fun_div (hasDerivAt_id' _) (by positivity)).fun_add ((hasDerivAt_const _ ta).fun_div ((hasDerivAt_id' _).fun_pow 2) (by positivity))
  rw [hder.deriv]
  field_simp
  ring

/-- For positive model parameters, the quadratic energy term Q at X = v and Y = ystar = −2wpq·v/(Gr + 2wq²) equals v² times the sum of the level difference De and the response term 2wp²/(1 + 2wq²/Gr). -/
theorem three_orbital_quadratic_energy_at_relaxed_amplitude (v p q w De Gr ystar : ℝ) (hv : 0 < v) (hp : 0 < p) (hq : 0 < q) (hw : 0 < w)
    (hDe : 0 < De) (hGr : 0 < Gr)
    (eystar : ystar = (-2) * w * p * q * v / (Gr + 2 * w * q ^ 2)) :
    De * v ^ 2 + Gr * ystar ^ 2 + 2 * w * (p * v + q * ystar) ^ 2 = v ^ 2 * (De + 2 * w * p ^ 2 / (1 + 2 * w * q ^ 2 / Gr)) := by
  subst eystar
  field_simp
  ring

end LevelShiftErrorInProjectionBased
